import Mathlib

/-!
# The vector potential outside a flux as a gradient of the polar angle

A rotationally symmetric magnetic flux along +z is centred at the origin of the xy plane. Outside it, Stokes' theorem gives the vector potential A = (Φ/2π) ẑ × r / r², which is taken as the premise here. The theorems compare its Cartesian components with those of (Φ/2π)∇φ, where φ is the polar angle, increasing counterclockwise.

The symbols x and y are the coordinates of the point r, and Ph is the flux Φ. The quantities kx = −y/(2π(x² + y²)) and ky = x/(2π(x² + y²)) are the components of the vector potential per unit flux, so that Ph·kx and Ph·ky are the x and y components of A. Both theorems assume x > 0, y > 0 and Ph > 0. In this quadrant the polar angle is φ = arctan(y/x).
-/

open Real

namespace TheVectorPotentialOutsideAFlux

/-- For positive flux and x, y > 0, the x component of the vector potential outside the flux equals Φ/2π times the derivative of the polar angle arctan(y/x) with respect to x at fixed y. -/
theorem vector_potential_x_eq_flux_over_two_pi_mul_angle_deriv_x (x y Ph kx : ℝ) (hx : 0 < x) (hy : 0 < y) (hPh : 0 < Ph)
    (ekx : kx = (-y) / (2 * π * (x ^ 2 + y ^ 2))) :
    Ph * kx = Ph / (2 * π) * deriv (fun x ↦ arctan (y / x)) x := by
  subst ekx
  have hder : HasDerivAt (fun x ↦ arctan (y / x)) _ x :=
    ((hasDerivAt_const _ y).fun_div (hasDerivAt_id' _) (by positivity)).arctan
  rw [hder.deriv]
  field_simp
  ring

/-- For positive flux and x, y > 0, the y component of the vector potential outside the flux equals Φ/2π times the derivative of the polar angle arctan(y/x) with respect to y at fixed x. -/
theorem vector_potential_y_eq_flux_over_two_pi_mul_angle_deriv_y (x y Ph ky : ℝ) (hx : 0 < x) (hy : 0 < y) (hPh : 0 < Ph)
    (eky : ky = x / (2 * π * (x ^ 2 + y ^ 2))) :
    Ph * ky = Ph / (2 * π) * deriv (fun y ↦ arctan (y / x)) y := by
  subst eky
  have hder : HasDerivAt (fun y ↦ arctan (y / x)) _ y :=
    ((hasDerivAt_id' _).div_const x).arctan
  rw [hder.deriv]
  field_simp

end TheVectorPotentialOutsideAFlux
